import Mathlib

/-!
# Acoustic transmission through a layer of geometric-mean impedance

A longitudinal sound wave travels at normal incidence through linear, elastic, lossless and dispersion-free media with plane, perfectly bonded interfaces. The acoustic impedance of a medium is its density times its longitudinal sound velocity. At a single interface, zi is the impedance of the medium the wave arrives from and zj that of the medium beyond. For a layer between two half-spaces, z1 and z2 are the impedances of the half-spaces, and √(z1 * z2) is their geometric mean. The incident energy flux has constant spectral density over a band in which the round-trip phase in the layer covers a whole number of periods. The band-averaged energy transmission of a layer of impedance Z is then 4·z1·z2·Z / ((z1 + z2)·(Z² + z1·z2)).
-/

open Real

namespace AcousticTransmissionThroughALayerOf

/-- The reflected and transmitted fractions of the energy flux at a single interface add up to 1. -/
theorem reflected_add_transmitted_energy_fraction_eq_one (zi zj : ℝ) (hzi : 0 < zi) (hzj : 0 < zj) :
    ((zi - zj) / (zi + zj)) ^ 2 + 4 * zi * zj / (zi + zj) ^ 2 = 1 := by
  field_simp
  ring

/-- For a layer whose impedance is the geometric mean of the outer impedances, the band-averaged energy transmission equals twice this mean divided by the sum of the outer impedances. -/
theorem band_averaged_transmission_at_geometric_mean_impedance (z1 z2 : ℝ) (hz1 : 0 < z1) (hz2 : 0 < z2) :
    4 * z1 * z2 * √(z1 * z2) / ((z1 + z2) * ((√(z1 * z2)) ^ 2 + z1 * z2)) = 2 * √(z1 * z2) / (z1 + z2) := by
  field_simp
  rw [Real.sq_sqrt (by positivity)]
  ring

/-- The square of the band-averaged energy transmission of the geometric-mean layer equals the energy transmission of a direct interface between the two half-spaces. -/
theorem sq_geometric_mean_layer_transmission_eq_direct_transmission (z1 z2 : ℝ) (hz1 : 0 < z1) (hz2 : 0 < z2) :
    (2 * √(z1 * z2) / (z1 + z2)) ^ 2 = 4 * z1 * z2 / (z1 + z2) ^ 2 := by
  field_simp
  rw [Real.sq_sqrt (by positivity)]
  ring

end AcousticTransmissionThroughALayerOf
